import Mathlib

/-!
# Kinetic-energy change and electron repulsion in the Pauli repulsion of two frozen 1s² shells

Two nuclei of charge Zs, a distance R apart, each hold two electrons in frozen normalised 1s orbitals a, b of exponent ζ = zs (atomic units; x = ζR). Antisymmetrising the product of both shells gives the configuration g²u², with g, u the normalised a ± b. The net Pauli repulsion is the total energy change on antisymmetrising. The integrals' closed forms are premises.

Sx and s denote the overlap ⟨a|b⟩; Dx = 1 − Sx²; kx = ⟨a|1/r_A|b⟩/ζ, with r_A the distance from a's nucleus. In units of ζ², with T the kinetic energy: ⟨a|T|a⟩ = ⟨b|T|b⟩ = 1/2, Tabx = ⟨a|T|b⟩, delx = x²e⁻ˣ/3, and px is the kinetic-energy change per same-spin pair on antisymmetrising. In units of ζ: Us, Js, Ls, Ks are the repulsion integrals (aa|aa), (aa|bb), (aa|ab), (ab|ab), and Vee is the electron repulsion of g²u².
-/

open Real

namespace KineticEnergyChangeAndElectronRepulsion

/-- The closed forms of the attraction integral kx and the overlap Sx combine as kx − Sx/2 to give the off-diagonal kinetic integral Tabx = e⁻ˣ(1 + x − x²/3)/2. -/
theorem kinetic_integral_from_attraction_and_overlap (x Sx Tabx kx : ℝ) (hx : 0 < x) (eSx : Sx = exp (-x) * (1 + x + x ^ 2 / 3))
    (eTabx : Tabx = exp (-x) * (1 + x - x ^ 2 / 3) / 2) (ekx : kx = exp (-x) * (1 + x)) :
    kx - Sx / 2 = Tabx := by
  subst ekx eTabx eSx
  ring

/-- The overlap times the atomic kinetic energy 1/2, minus the off-diagonal kinetic integral, equals delx = x²e⁻ˣ/3. -/
theorem half_overlap_minus_kinetic_integral (x Sx Tabx delx : ℝ) (hx : 0 < x) (eSx : Sx = exp (-x) * (1 + x + x ^ 2 / 3))
    (eTabx : Tabx = exp (-x) * (1 + x - x ^ 2 / 3) / 2) (edelx : delx = x ^ 2 * exp (-x) / 3) :
    Sx / 2 - Tabx = delx := by
  subst edelx eTabx eSx
  ring

/-- In units of ζ², the kinetic energy (1/2 + Tabx)/(1 + Sx) of the even orbital g equals the atomic value 1/2 minus delx/(1 + Sx). -/
theorem even_orbital_kinetic_energy (x Sx Tabx delx : ℝ) (hx : 0 < x) (eSx : Sx = exp (-x) * (1 + x + x ^ 2 / 3))
    (eTabx : Tabx = exp (-x) * (1 + x - x ^ 2 / 3) / 2) (edelx : delx = x ^ 2 * exp (-x) / 3) :
    (1 / 2 + Tabx) / (1 + Sx) = 1 / 2 - delx / (1 + Sx) := by
  subst edelx eTabx eSx
  field_simp
  ring

/-- In units of ζ² and for Sx ≠ 1, the kinetic energy (1/2 − Tabx)/(1 − Sx) of the odd orbital u equals the atomic value 1/2 plus delx/(1 − Sx). -/
theorem odd_orbital_kinetic_energy (x Sx Tabx delx : ℝ) (hx : 0 < x) (hne : 1 - Sx ≠ 0)
    (eSx : Sx = exp (-x) * (1 + x + x ^ 2 / 3))
    (eTabx : Tabx = exp (-x) * (1 + x - x ^ 2 / 3) / 2) (edelx : delx = x ^ 2 * exp (-x) / 3) :
    (1 / 2 - Tabx) / (1 - Sx) = 1 / 2 + delx / (1 - Sx) := by
  subst edelx eTabx eSx
  grind

/-- In units of ζ² and for Dx ≠ 0, the kinetic energies of g and u together, minus those of a and b, equal px = (2/3)x²e⁻ˣ·Sx/Dx. -/
theorem kinetic_energy_change_per_same_spin_pair (x Sx Tabx Dx px : ℝ) (hx : 0 < x) (hne : 3 * Dx ≠ 0) (hne1 : 1 - Sx ≠ 0)
    (eSx : Sx = exp (-x) * (1 + x + x ^ 2 / 3))
    (eTabx : Tabx = exp (-x) * (1 + x - x ^ 2 / 3) / 2) (eDx : Dx = 1 - Sx ^ 2)
    (epx : px = 2 * x ^ 2 * exp (-x) * Sx / (3 * Dx)) :
    (1 / 2 + Tabx) / (1 + Sx) + (1 / 2 - Tabx) / (1 - Sx) - 1 = px := by
  subst epx eDx eTabx eSx
  grind

/-- For the two 1s orbitals and Dx ≠ 0, the general two-orbital expression for the kinetic-energy change of a same-spin pair, here Sx(Sx − 2·Tabx)/Dx, equals the same closed form px. -/
theorem two_orbital_formula_gives_same_kinetic_change (x Sx Dx Tabx px : ℝ) (hx : 0 < x) (hne : 3 * Dx ≠ 0) (hne1 : Dx ≠ 0)
    (eSx : Sx = exp (-x) * (1 + x + x ^ 2 / 3)) (eDx : Dx = 1 - Sx ^ 2)
    (eTabx : Tabx = exp (-x) * (1 + x - x ^ 2 / 3) / 2)
    (epx : px = 2 * x ^ 2 * exp (-x) * Sx / (3 * Dx)) :
    Sx * (Sx - 2 * Tabx) / Dx = px := by
  subst epx eTabx eDx eSx
  field_simp
  ring

/-- The sum (gg|gg) + (uu|uu) + 4(gg|uu) − 2(gu|gu), with each term written in the atomic repulsion integrals, equals Vee = [2Us + (4 − 2s²)Js − 8s·Ls + (6s² − 2)Ks]/(1 − s²)², for s² ≠ 1. -/
theorem electron_repulsion_over_common_denominator (s Us Js Ls Ks Vee : ℝ) (hs : 0 < s) (hUs : 0 < Us) (hJs : 0 < Js) (hLs : 0 < Ls)
    (hKs : 0 < Ks) (hne : (1 - s ^ 2) ^ 2 ≠ 0) (hne1 : (1 - s) ^ 2 ≠ 0)
    (hne2 : 1 - s ^ 2 ≠ 0) (hne3 : 2 * (1 - s ^ 2) ≠ 0)
    (eVee : Vee = (2 * Us + (4 - 2 * s ^ 2) * Js - 8 * s * Ls + (6 * s ^ 2 - 2) * Ks) / (1 - s ^ 2) ^ 2) :
    ((Us + Js) / 2 + Ks + 2 * Ls) / (1 + s) ^ 2 + ((Us + Js) / 2 + Ks - 2 * Ls) / (1 - s) ^ 2 + 4 * ((Us + Js) / 2 - Ks) / (1 - s ^ 2) - 2 * (Us - Js) / (2 * (1 - s ^ 2)) = Vee := by
  subst eVee
  grind

/-- For s² ≠ 1, the electron repulsion Vee minus the product-state value 2Us + 4Js equals [2s²(2 − s²)Us + 2s²(3 − 2s²)Js − 8s·Ls + 2(3s² − 1)Ks]/(1 − s²)². -/
theorem electron_repulsion_change_on_antisymmetrising (s Us Js Ls Ks Vee : ℝ) (hs : 0 < s) (hUs : 0 < Us) (hJs : 0 < Js) (hLs : 0 < Ls)
    (hKs : 0 < Ks) (hne : (1 - s ^ 2) ^ 2 ≠ 0)
    (eVee : Vee = (2 * Us + (4 - 2 * s ^ 2) * Js - 8 * s * Ls + (6 * s ^ 2 - 2) * Ks) / (1 - s ^ 2) ^ 2) :
    Vee - 2 * Us - 4 * Js = (2 * s ^ 2 * (2 - s ^ 2) * Us + 2 * s ^ 2 * (3 - 2 * s ^ 2) * Js - 8 * s * Ls + 2 * (3 * s ^ 2 - 1) * Ks) / (1 - s ^ 2) ^ 2 := by
  subst eVee
  grind

/-- Take as given the large-distance coefficients of the squared overlap: 4ζ² + ζ(−4Zs + 5/2) in the net Pauli repulsion and 4ζ² in the kinetic-energy change of both spins. Their ratio equals 1 − (Zs − 5/8)/ζ. -/
theorem ratio_of_large_distance_coefficients (zs Zs : ℝ) (hzs : 0 < zs) (hZs : 0 < Zs) :
    (4 * zs ^ 2 + zs * ((-4) * Zs + 5 / 2)) / (4 * zs ^ 2) = 1 - (Zs - 5 / 8) / zs := by
  field_simp
  ring

end KineticEnergyChangeAndElectronRepulsion
